import Mathlib

/-!
# XUV pulse duration and chirp from streaked photoelectron widths

A Gaussian, linearly chirped XUV pulse, short compared with the cycle of a streaking laser, ionises an atom. Electrons (charge −e, mass m, emission momentum p₀) are detected along the common polarisation. The model assumes the dipole approximation, first-order ionisation, a freed electron feeling only the laser, a phase quadratic in time, and a narrow line. Its energy variances are taken as hypotheses.

hh is ħ; ss is σ, the temporal standard deviation of the XUV intensity; bb is ħβ, the chirp as photon energy change per time; gg is ħs = (ep₀/m)·dA/dt, the streaking slope at a rising zero of the laser vector potential A. All four are assumed positive. The photoelectron energy variances are

vu = hh²/(4ss²) + ss²(bb − gg)² at a rising zero,
vd = hh²/(4ss²) + ss²(bb + gg)² at an equally steep falling zero,
vf = hh²/(4ss²) + ss²bb² without the laser.
-/

open Real

namespace XuvPulseDurationAndChirpFrom

/-- The squared XUV duration σ² equals the sum of the energy variances at the rising and falling zeros minus twice the laser-free variance, all divided by 2(ħs)². -/
theorem duration_squared_from_three_variances (hh ss bb gg vd vf vu : ℝ) (hhh : 0 < hh) (hss : 0 < ss) (hbb : 0 < bb) (hgg : 0 < gg)
    (evd : vd = hh ^ 2 / (4 * ss ^ 2) + ss ^ 2 * (bb + gg) ^ 2)
    (evf : vf = hh ^ 2 / (4 * ss ^ 2) + ss ^ 2 * bb ^ 2)
    (evu : vu = hh ^ 2 / (4 * ss ^ 2) + ss ^ 2 * (bb - gg) ^ 2) :
    (vu + vd - 2 * vf) / (2 * gg ^ 2) = ss ^ 2 := by
  subst evu evf evd
  field_simp
  ring

/-- For a positively chirped pulse, the chirp ħβ equals the energy variance at the falling zero minus that at the rising zero, all divided by 4σ²ħs. -/
theorem chirp_from_variance_difference (hh ss bb gg vd vu : ℝ) (hhh : 0 < hh) (hss : 0 < ss) (hbb : 0 < bb) (hgg : 0 < gg)
    (evd : vd = hh ^ 2 / (4 * ss ^ 2) + ss ^ 2 * (bb + gg) ^ 2)
    (evu : vu = hh ^ 2 / (4 * ss ^ 2) + ss ^ 2 * (bb - gg) ^ 2) :
    (vd - vu) / (4 * ss ^ 2 * gg) = bb := by
  subst evu evd
  field_simp
  ring

end XuvPulseDurationAndChirpFrom
